# A triple jump of symmetric second-order steps is exact through fourth order and has a negative middle step

## A propagator that is not accurate enough

A wave packet on a grid moves under \(H = T + \Phi\), with kinetic energy \(T\) and potential \(\Phi\). The exponential of \(H\) is expensive, while those of \(T\) and \(\Phi\) are cheap, since each is diagonal in momentum or position space. For a time step \(\tau\), the symmetric splitting of relative length \(c\) is

\[
S(c) = e^{-ic\tau T/2\hbar}\, e^{-ic\tau \Phi/\hbar}\, e^{-ic\tau T/2\hbar}.
\]

Running it backwards undoes it, \(S(-c)S(c)=1\), so its generator contains only odd powers of the time step. The leading error is cubic. Can several such steps, with different lengths, be combined so that this error cancels?

## The step as a truncated exponential

Let \(t\) be a formal time step that commutes with everything and satisfies \(t^5=0\). Setting \(t^5=0\) discards all terms beyond fourth order, so an equation in this algebra compares coefficients through \(t^4\). Write \(X\) for the exact generator, here \(-iH/\hbar\), and \(Y\) for the leading error generator. Then

\[
S(c)=\exp\left(c\,tX+c^3t^3Y\right).
\]

The factor \(c^3\) appears because a step of relative length \(c\) replaces \(t\) by \(ct\). The exponential is a finite sum: every term beyond fourth order carries at least \(t^5\). The operators \(X\) and \(Y\) need not commute.

The claim is that for real \(a,b\) with

\[
2a+b=1,\qquad 2a^3+b^3=0,
\]

one has \(S(a)S(b)S(a)=\exp(tX)\) and \(b<0\). The first condition fixes the total time, and the second cancels the cubic error.

## Why no commutator survives

Put \(U=tX\) and \(V=t^3Y\). A word in these letters vanishes if it carries five or more powers of \(t\). What remains is \(1,U,U^2,U^3,U^4,V,UV,VU\). With \(F(p,q)=\exp(pU+qV)\), this gives

\[
F(p,q)=1+pU+\tfrac{p^2}{2}U^2+\tfrac{p^3}{6}U^3+\tfrac{p^4}{24}U^4+qV+\tfrac{pq}{2}(UV+VU).
\]

Now expand \(F(c,r)F(p,q)F(c,r)\).

- The powers of \(U\) alone multiply like ordinary exponentials, so \(U^k\) has coefficient \((2c+p)^k/k!\) for \(k\le 4\).
- The letter \(V\) has coefficient \(2r+q\).
- The word \(UV\) arises inside one factor, with total \(cr+pq/2\), or from \(U\) in an earlier factor than \(V\), with total \(cq+cr+pr\). The sum is
\[
2cr+cq+pr+\tfrac{pq}{2}=\tfrac12(2c+p)(2r+q).
\]
- The word \(VU\) receives \(cr+pq/2\) from single factors and \(rp+rc+qc\) from different factors, which is the same sum.

Comparison with the formula for \(F\) yields the sandwich rule

\[
F(c,r)F(p,q)F(c,r)=F(2c+p,\,2r+q).
\]

For only two factors, \(F(c,r)F(p,q)\), the coefficients of \(UV\) and \(VU\) differ by \(cq-rp\), which leaves a multiple of \(t^4[X,Y]\). The symmetric order removes it.

Since \(S(c)=F(c,c^3)\), the triple product is

\[
S(a)S(b)S(a)=F(2a+b,\,2a^3+b^3)=F(1,0)=\exp(tX).
\]

The same rule applies repeatedly from the middle outwards. For outer steps \(c_1,\dots,c_n\) and middle step \(b\),

\[
S(c_1)\cdots S(c_n)S(b)S(c_n)\cdots S(c_1)=F\Big(2\sum_i c_i+b,\;2\sum_i c_i^3+b^3\Big),
\]

which is \(\exp(tX)\) when the two arguments are \(1\) and \(0\).

## The step that runs backwards

Suppose \(b\ge0\) in the triple jump. Then \(2a^3=-b^3\le0\), so \(a\le0\). Inserting \(b=1-2a\) into the cubic condition gives

\[
0=2a^3+(1-2a)^3=1-6a+12a^2-6a^3\ge1,
\]

a contradiction. Hence \(b<0\).

For any number of outer steps, suppose that all steps are nonnegative. Their cubes are nonnegative and sum to zero, so every cube and therefore every step is zero. The total time would then be zero instead of one. At least one step must be negative.

The smallest case is \(n=0\), a single step \(S(b)\). The conditions would read \(b=1\) and \(b^3=0\), which is impossible. The triple jump is thus the shortest palindrome of this form that can meet them.

## Seven exponentials on a grid

The real solution follows from \(b=-2^{1/3}a\):

\[
a=\frac{1}{2-2^{1/3}}\approx1.3512,\qquad b=-\frac{2^{1/3}}{2-2^{1/3}}\approx-1.7024.
\]

In a split-operator calculation, neighbouring kinetic factors merge. One full step applies kinetic factors of durations \(a\tau/2\), \((a+b)\tau/2\), \((a+b)\tau/2\), \(a\tau/2\), with potential factors of durations \(a\tau\), \(b\tau\), \(a\tau\) between them. Fourier transforms switch between the two representations. The middle potential factor runs backwards in time, as do the two inner kinetic factors.

For a time-independent Hamiltonian on a finite grid, the local error is of order \(\tau^5\), instead of order \(\tau^3\) for the single step \(S(1)\); the algebraic model identifies the cancelled orders but gives no bound on the remainder.

## What the Lean statements say

The type `A` is any real algebra, not necessarily commutative. For the wave packet on a grid, its elements are polynomials in `t`, truncated by \(t^5=0\), with complex matrices as coefficients. In the algebra of complex matrices alone, the two hypotheses on `t` described next would force `t` to be zero. The hypothesis `ht` says that `t` is central, and `h5` is the truncation \(t^5=0\). `expCut n Z` is the exponential series through order \(n\), `flow t X Y p q` is \(F(p,q)\), and `step t X Y c` is \(S(c)\). In `palindrome`, the list holds the outer steps from the outside inwards, and `b` is the middle step.

The theorem `triple_jump` takes real `a` and `b` satisfying the two conditions and concludes both the product formula and `b < 0`. Its right-hand side, `expCut 4 (t * X)`, deserves the name exponential because `expCut_stable` shows that all longer partial sums agree with it.

The form of the generator, with no even powers and with error \(c^3t^3Y\), is built into the definition of `step`; it is not derived from a particular splitting. The order conditions are sufficient for the product formula, and their necessity is not addressed. The negative-step theorem accordingly concerns real step lengths that satisfy these conditions.

```lean
import Mathlib

open Finset

namespace SymmetricComposition

noncomputable section

variable {A : Type*} [Ring A] [Algebra ℝ A]

/-- The exponential series of `Z`, cut after order `n`. -/
def expCut (n : ℕ) (Z : A) : A :=
  ∑ k ∈ range (n + 1), ((k.factorial : ℝ)⁻¹) • Z ^ k

/-- The exponential series of `p t X + q t³ Y`, cut after fourth order. -/
def flow (t X Y : A) (p q : ℝ) : A :=
  expCut 4 (p • (t * X) + q • (t ^ 3 * Y))

/-- One integrator step `S(c)` of relative length `c`: the exponential series of
`c t X + c³ t³ Y`, cut after fourth order. -/
def step (t X Y : A) (c : ℝ) : A := flow t X Y c (c ^ 3)

/-- The palindromic composition `S(c₁) ⋯ S(cₙ) S(b) S(cₙ) ⋯ S(c₁)` with middle step `b`
and the list of outer steps `c₁, …, cₙ`. -/
def palindrome (t X Y : A) (b : ℝ) : List ℝ → A
  | [] => step t X Y b
  | c :: cs => step t X Y c * palindrome t X Y b cs * step t X Y c

/-- If `t` is central and `t⁵ = 0`, the exponential series of `t W` is complete after
fourth order: all longer partial sums agree with it. -/
theorem expCut_stable {t : A} (ht : ∀ z : A, t * z = z * t) (h5 : t ^ 5 = 0)
    (W : A) {n : ℕ} (hn : 4 ≤ n) : expCut n (t * W) = expCut 4 (t * W) := by
  unfold expCut
  symm
  apply Finset.sum_subset
  · intro k hk
    simp only [Finset.mem_range] at hk ⊢
    omega
  · intro k _ hk
    have hk5 : 5 ≤ k := by
      simp only [Finset.mem_range] at hk
      omega
    have hc : Commute t W := ht W
    rw [hc.mul_pow, pow_eq_zero_of_le hk5 h5, zero_mul, smul_zero]

set_option maxHeartbeats 400000 in
/-- Sandwich rule: for central `t` with `t⁵ = 0`, enclosing a flow between two equal flows
adds the coefficients of `t X` and of `t³ Y`, without any commutator of `X` and `Y`. -/
theorem flow_sandwich {t : A} (ht : ∀ z : A, t * z = z * t) (h5 : t ^ 5 = 0)
    (X Y : A) (c r p q : ℝ) :
    flow t X Y c r * flow t X Y p q * flow t X Y c r
      = flow t X Y (2 * c + p) (2 * r + q) := by
  -- powers of the central element are collected on the left
  have key : ∀ (m n : ℕ) (x y : A), t ^ m * x * (t ^ n * y) = t ^ (m + n) * (x * y) := by
    intro m n x y
    have hc : t ^ n * x = x * t ^ n := (show Commute t x from ht x).pow_left n
    calc t ^ m * x * (t ^ n * y) = t ^ m * (x * t ^ n) * y := by noncomm_ring
      _ = t ^ m * (t ^ n * x) * y := by rw [hc]
      _ = t ^ (m + n) * (x * y) := by rw [pow_add]; simp only [mul_assoc]
  have kill : ∀ {n : ℕ} {z : A}, 5 ≤ n → t ^ n * z = 0 := by
    intro n z hn
    rw [pow_eq_zero_of_le hn h5, zero_mul]
  obtain ⟨U, hU⟩ : ∃ U : A, U = t ^ 1 * X := ⟨_, rfl⟩
  obtain ⟨V, hV⟩ : ∃ V : A, V = t ^ 3 * Y := ⟨_, rfl⟩
  -- words with five or more powers of `t` vanish
  have z1 : U * (U * (U * (U * U))) = 0 := by
    simp only [hU, key]; exact kill (by norm_num)
  have z2 : V * (U * U) = 0 := by simp only [hU, hV, key]; exact kill (by norm_num)
  have z3 : V * (U * (U * U)) = 0 := by simp only [hU, hV, key]; exact kill (by norm_num)
  have z4 : V * (U * (U * (U * U))) = 0 := by
    simp only [hU, hV, key]; exact kill (by norm_num)
  have z5 : V * V = 0 := by simp only [hV, key]; exact kill (by norm_num)
  have z6 : U * (U * V) = 0 := by simp only [hU, hV, key]; exact kill (by norm_num)
  have z7 : V * (U * V) = 0 := by simp only [hU, hV, key]; exact kill (by norm_num)
  have z8 : U * (V * U) = 0 := by simp only [hU, hV, key]; exact kill (by norm_num)
  have z9 : V * (V * U) = 0 := by simp only [hU, hV, key]; exact kill (by norm_num)
  have e4 : ∀ Z : A, expCut 4 Z = 1 + Z + (1 / 2 : ℝ) • (Z * Z)
      + (1 / 6 : ℝ) • (Z * (Z * Z)) + (1 / 24 : ℝ) • (Z * (Z * (Z * Z))) := by
    intro Z
    norm_num [expCut, Finset.sum_range_succ, Nat.factorial, pow_succ, mul_assoc]
  -- the flow, order by order in `t`
  have expand : ∀ p q : ℝ, flow t X Y p q = 1 + p • U + (p ^ 2 / 2) • (U * U)
      + (p ^ 3 / 6) • (U * (U * U)) + (p ^ 4 / 24) • (U * (U * (U * U)))
      + q • V + (p * q / 2) • (U * V) + (p * q / 2) • (V * U) := by
    intro p q
    have hf : flow t X Y p q = expCut 4 (p • U + q • V) := by
      rw [flow, hU, hV, pow_one]
    rw [hf, e4]
    simp only [mul_add, add_mul, smul_mul_assoc, mul_smul_comm,
      z2, z3, z5, z6, z7, z8, z9, smul_zero, add_zero]
    module
  rw [expand c r, expand p q, expand (2 * c + p) (2 * r + q)]
  simp only [mul_add, add_mul, smul_mul_assoc, mul_smul_comm, mul_assoc, one_mul, mul_one,
    z1, z2, z3, z4, z5, z6, z7, z8, z9, mul_zero, smul_zero, add_zero]
  module

/-- For central `t` with `t⁵ = 0`, a palindromic composition is a single flow, whose
coefficients are the sum of all steps and the sum of their cubes. -/
theorem palindrome_eq_flow {t : A} (ht : ∀ z : A, t * z = z * t) (h5 : t ^ 5 = 0)
    (X Y : A) (b : ℝ) (cs : List ℝ) :
    palindrome t X Y b cs
      = flow t X Y (2 * cs.sum + b) (2 * (cs.map (fun c => c ^ 3)).sum + b ^ 3) := by
  induction cs with
  | nil => simp [palindrome, step]
  | cons c cs ih =>
    rw [palindrome, ih, step, flow_sandwich ht h5]
    simp only [List.map_cons, List.sum_cons]
    congr 1 <;> ring

/-- For central `t` with `t⁵ = 0`, a palindromic composition whose steps sum to one and
whose cubed steps sum to zero equals the exponential of `t X`. -/
theorem palindrome_exact {t : A} (ht : ∀ z : A, t * z = z * t) (h5 : t ^ 5 = 0)
    (X Y : A) (b : ℝ) (cs : List ℝ) (h1 : 2 * cs.sum + b = 1)
    (h3 : 2 * (cs.map (fun c => c ^ 3)).sum + b ^ 3 = 0) :
    palindrome t X Y b cs = expCut 4 (t * X) := by
  rw [palindrome_eq_flow ht h5, h1, h3, flow, one_smul, zero_smul, add_zero]

/-- If the steps of a palindromic composition sum to one and their cubes sum to zero,
then at least one step is negative. -/
theorem exists_negative_step (b : ℝ) (cs : List ℝ) (h1 : 2 * cs.sum + b = 1)
    (h3 : 2 * (cs.map (fun c => c ^ 3)).sum + b ^ 3 = 0) :
    b < 0 ∨ ∃ c ∈ cs, c < 0 := by
  -- nonnegative steps whose cubes sum to zero all vanish
  have aux : ∀ l : List ℝ, (∀ c ∈ l, 0 ≤ c) → 0 ≤ (l.map (fun c => c ^ 3)).sum ∧
      ((l.map (fun c => c ^ 3)).sum = 0 → l.sum = 0) := by
    intro l
    induction l with
    | nil => intro _; simp
    | cons c l ih =>
      intro h
      obtain ⟨i1, i2⟩ := ih (fun x hx => h x (List.mem_cons_of_mem c hx))
      have hc : 0 ≤ c ^ 3 := pow_nonneg (h c List.mem_cons_self) 3
      simp only [List.map_cons, List.sum_cons]
      refine ⟨by linarith, fun h0 => ?_⟩
      have c0 : c = 0 := (pow_eq_zero_iff (by norm_num)).mp (show c ^ 3 = 0 by linarith)
      rw [c0, i2 (by linarith), add_zero]
  by_contra hcon
  have hb : 0 ≤ b := le_of_not_gt fun h => hcon (Or.inl h)
  obtain ⟨i1, i2⟩ := aux cs fun c hc => le_of_not_gt fun h => hcon (Or.inr ⟨c, hc, h⟩)
  have hb3 : 0 ≤ b ^ 3 := pow_nonneg hb 3
  have b0 : b = 0 := (pow_eq_zero_iff (by norm_num)).mp (show b ^ 3 = 0 by linarith)
  have s0 := i2 (by linarith)
  linarith

/-- Triple jump: for central `t` with `t⁵ = 0`, if `2a + b = 1` and `2a³ + b³ = 0`, then
`S(a) S(b) S(a)` equals the exponential of `t X`, and the middle step `b` is negative. -/
theorem triple_jump {t : A} (ht : ∀ z : A, t * z = z * t) (h5 : t ^ 5 = 0)
    (X Y : A) (a b : ℝ) (h1 : 2 * a + b = 1) (h3 : 2 * a ^ 3 + b ^ 3 = 0) :
    step t X Y a * step t X Y b * step t X Y a = expCut 4 (t * X) ∧ b < 0 := by
  constructor
  · exact palindrome_exact ht h5 X Y b [a] (by simpa using h1) (by simpa using h3)
  · by_contra hb
    have hb3 : 0 ≤ b ^ 3 := pow_nonneg (le_of_not_gt hb) 3
    have ha : a ≤ 0 := by
      by_contra h
      have : 0 < a ^ 3 := pow_pos (lt_of_not_ge h) 3
      linarith
    have ha3 : 0 ≤ (-a) ^ 3 := pow_nonneg (by linarith) 3
    have hb' : b = 1 - 2 * a := by linarith
    rw [hb'] at h3
    nlinarith [sq_nonneg a]

/-- The real polynomials in one variable modulo its fifth power. -/
abbrev Trunc : Type := AdjoinRoot ((Polynomial.X : Polynomial ℝ) ^ 5)

/-- The variable of `Trunc`, as a multiple of the 2 × 2 unit matrix. -/
def tMat : Matrix (Fin 2) (Fin 2) Trunc :=
  algebraMap Trunc _ (AdjoinRoot.root ((Polynomial.X : Polynomial ℝ) ^ 5))

/-- In the 2 × 2 matrices over `Trunc`, `tMat` is central with vanishing fifth power, and
its fourth power does not annihilate the commutator of the raising and lowering matrices. -/
theorem central_nilpotent_witness :
    (∀ z, tMat * z = z * tMat) ∧ tMat ^ 5 = 0 ∧
      tMat ^ 4 * (!![0, 1; 0, 0] * !![0, 0; 1, 0] - !![0, 0; 1, 0] * !![0, 1; 0, 0]) ≠ 0 := by
  have hr : ∀ n : ℕ, AdjoinRoot.root ((Polynomial.X : Polynomial ℝ) ^ 5) ^ n
      = AdjoinRoot.mk ((Polynomial.X : Polynomial ℝ) ^ 5) (Polynomial.X ^ n) := by
    intro n
    rw [map_pow, AdjoinRoot.mk_X]
  refine ⟨fun z => Algebra.commutes _ z, ?_, ?_⟩
  · rw [tMat, ← map_pow, hr, AdjoinRoot.mk_self, map_zero]
  · intro h
    rw [tMat, ← map_pow, Algebra.algebraMap_eq_smul_one, smul_mul_assoc, one_mul, hr] at h
    -- the upper left entry is the fourth power of the variable
    have h0 := congrFun (congrFun h 0) 0
    have h1 : AdjoinRoot.mk ((Polynomial.X : Polynomial ℝ) ^ 5) (Polynomial.X ^ 4) = 0 := by
      simpa [Matrix.mul_apply, Fin.sum_univ_two, -map_pow] using h0
    have h2 := Polynomial.X_pow_dvd_iff.mp (AdjoinRoot.mk_eq_zero.mp h1) 4 (by norm_num)
    simp at h2

end

end SymmetricComposition
```

```lean
#print axioms SymmetricComposition.expCut_stable
#print axioms SymmetricComposition.exists_negative_step
#print axioms SymmetricComposition.triple_jump
```

```
'SymmetricComposition.expCut_stable' depends on axioms: [propext, Classical.choice, Quot.sound]
'SymmetricComposition.exists_negative_step' depends on axioms: [propext, Classical.choice, Quot.sound]
'SymmetricComposition.triple_jump' depends on axioms: [propext, Classical.choice, Quot.sound]
```

## From the expansion to the code

**Truncation.** `expCut_stable` compares two finite sums. The additional terms have \(k\ge5\), and centrality gives \((tW)^k=t^kW^k=0\).

**The sandwich rule.** In `flow_sandwich`, `key` collects powers of `t` on the left of a product, and `kill` removes any product with at least five of them. The facts `z1` to `z9` list the vanishing words in `U` and `V`. Some longer words are listed separately because the simplifier works with products bracketed to the right, where a shorter vanishing word need not appear as a subexpression.

The identity `expand` is the eight-term formula for \(F(p,q)\). After it has been inserted for all flows, `simp only` multiplies out and deletes the vanishing words. The tactic `module` then compares the scalar coefficients, including those of \(UV\) and \(VU\) computed above.

**Longer compositions.** `palindrome_eq_flow` is an induction over the list. The empty list is the middle step alone; each new outer step encloses the previous product, and the sandwich rule adds its contributions. `palindrome_exact` inserts the order conditions, leaving \(F(1,0)\).

**Signs.** In `exists_negative_step`, the auxiliary statement `aux` shows by induction that a list of nonnegative numbers has a nonnegative sum of cubes, and that if this sum is zero, so is the sum of the numbers. The remaining linear arithmetic contradicts total time one.

`triple_jump` obtains its product formula from `palindrome_exact` with the list `[a]`. For the sign, it derives \(a\le0\) from \(b\ge0\) and substitutes \(b=1-2a\); `nlinarith` then finds the contradiction in the expanded cubic.

**A noncommuting example.** `central_nilpotent_witness` uses \(2\times2\) matrices over \(\mathbb R[x]/(x^5)\), with \(t\) equal to \(x\) times the unit matrix. For the raising and lowering matrices, the upper left entry of \(t^4[X,Y]\) is \(x^4\), which is nonzero because \(x^5\) does not divide \(x^4\). The model therefore retains the fourth-order commutator that the symmetric arrangement cancels.
